import Mathlib

/-!
# Half-conversion temperature and width in a hot-zone flow test

A dilute precursor decomposes irreversibly, to first order, in steady plug flow through a tube of uniform temperature T and pressure. The rate constant is s·exp(−g/T), with s the prefactor in s⁻¹ and g the activation energy divided by the gas constant. The residence time is the same at every temperature of the test, and y is the natural logarithm of its value in seconds. Half of the precursor is decomposed at the temperature T₅₀ = g / log(s·exp y / log 2).

The width of the conversion curve is T₉₀ − T₁₀, between 10 and 90 percent conversion. Its leading form for g ≫ T₅₀ is (p + q)·T₅₀²/g, with p = log(log 2 / log(10/9)) and q = log(log 10 / log 2). L stands for g/T₅₀.
-/

open Real

namespace HalfConversionTemperatureAndWidthIn

/-- The relative error of the leading width with respect to the full width, (1 + p/L)(1 − q/L) − 1, equals (p − q)/L − pq/L². -/
theorem relative_error_of_leading_width (p q L : ℝ) (hp : 0 < p) (hq : 0 < q) (hL : 0 < L) :
    (1 + p / L) * (1 - q / L) - 1 = (p - q) / L - p * q / L ^ 2 := by
  ring

/-- The derivative of the half-conversion temperature T₅₀ with respect to the logarithm y of the residence time is −T₅₀²/g. -/
theorem deriv_half_conversion_temperature_wrt_log_residence_time (y g s : ℝ) (hy : 0 < y) (hg : 0 < g) (hs : 0 < s) (hne : log (s * exp y / log 2) ≠ 0)
    (hne1 : log 2 ≠ 0) :
    deriv (fun y ↦ g / log (s * exp y / log 2)) y = (-(g / log (s * exp y / log 2)) ^ 2) / g := by
  have hder : HasDerivAt (fun y ↦ g / log (s * exp y / log 2)) _ y :=
    (hasDerivAt_const _ g).fun_div ((((hasDerivAt_id' _).exp.const_mul s).div_const (log 2)).log (by positivity)) hne
  rw [hder.deriv]
  field_simp
  ring

end HalfConversionTemperatureAndWidthIn
